import Mathlib

/-!
# Half-slope point of the hole density in a compensated p-type semiconductor

A uniform, neutral p-type semiconductor contains acceptors of density N_A and fully ionised compensating donors of density N_D, with 0 < N_D < N_A. Each acceptor is neutral or singly negative, free electrons are neglected, and the holes, of density p, obey Boltzmann statistics in a parabolic valence band.

The theorems use the compensation ratio r = N_D/N_A and the reduced hole density v = p/N_A. The mass-action constant K is p times the ratio of negative to neutral acceptors, so that K/N_A = v(v + r)/(1 − r − v). The quantity D = 1 + v/(v + r) + v/(1 − r − v) is d ln K/d ln v at fixed r. It divides E_A + (3/2)k_BT in the apparent activation energy −d ln p/d(1/k_BT), where E_A is the acceptor ionisation energy. The value v = √r − r is called the half-slope density.
-/

open Real

namespace HalfSlopePointOfTheHole

/-- At the reduced hole density v = √r − r, the divisor D of the apparent activation energy equals 2. -/
theorem slope_divisor_eq_two_at_half_slope_density (r : ℝ) (hr : 0 < r) (hne : √r - r + r ≠ 0) (hne1 : 1 - r - (√r - r) ≠ 0) :
    1 + (√r - r) / (√r - r + r) + (√r - r) / (1 - r - (√r - r)) = 2 := by
  grind

/-- At the reduced hole density v = √r − r, the mass-action expression for K/N_A equals r, which means that K equals the donor density N_D. -/
theorem mass_action_constant_eq_donor_density_at_half_slope_density (r : ℝ) (hr : 0 < r) (hne : 1 - r - (√r - r) ≠ 0) :
    (√r - r) * (√r - r + r) / (1 - r - (√r - r)) = r := by
  grind

/-- At the reduced hole density v = √r − r, the derivative of D with respect to ln v at fixed r, written as v · dD/dv, equals 2√r. -/
theorem deriv_slope_divisor_wrt_log_density_at_half_slope_density (r : ℝ) (hr : 0 < r) (hne : √r - r + r ≠ 0) (hne1 : 1 - r - (√r - r) ≠ 0) :
    (√r - r) * deriv (fun v ↦ 1 + v / (v + r) + v / (1 - r - v)) (√r - r) = 2 * √r := by
  have hder : HasDerivAt (fun v ↦ 1 + v / (v + r) + v / (1 - r - v)) _ (√r - r) :=
    (((hasDerivAt_id' _).fun_div ((hasDerivAt_id' _).add_const r) (by positivity)).const_add 1).fun_add ((hasDerivAt_id' _).fun_div ((hasDerivAt_id' _).const_sub (1 - r)) (by positivity))
  rw [hder.deriv]
  grind

end HalfSlopePointOfTheHole
